import Mathlib

/-!
# Schedules for ln f in flat-histogram sampling

A Monte Carlo run learns the weights of M macrostates by adding ln f to the visited macrostate's weight at each step. The linearised error obeys yₖ = (1 − aₖ)yₖ₋₁ + M aₖηₖ, with reduced gain aₖ = (ln f)/M between 0 and 1. The noise ηₖ is stationary, has zero mean and is uncorrelated with the initial error; s is M times its autocovariance summed over all lags.

The first three gains are a1, a2, a3. The constant cg sets the schedule ln f = cg·M/t at step t; for cg > 1/2 the long-time mean square error is cg²Ms/[(2cg − 1)t].

For uncorrelated noise the mean square error obeys Vₖ = (1 − aₖ)²Vₖ₋₁ + aₖ²W, where W = Ms. The clock shift is ts = W/V₀, so the initial mean square error V₀ equals W/ts.
-/

open Real

namespace SchedulesForLnFInFlat

/-- After three steps with positive gains a1, a2, a3, the coefficient (1 − a1)(1 − a2)(1 − a3) of the initial error and the coefficients a1(1 − a2)(1 − a3), a2(1 − a3) and a3 of the noise terms Mηₖ sum to 1. -/
theorem three_step_averaging_weights_sum_to_one (a1 a2 a3 : ℝ) (ha1 : 0 < a1) (ha2 : 0 < a2) (ha3 : 0 < a3) :
    (1 - a1) * (1 - a2) * (1 - a3) + a1 * (1 - a2) * (1 - a3) + a2 * (1 - a3) + a3 = 1 := by
  ring

/-- For positive cg ≠ 1/2, the factor cg²/(2cg − 1), which appears in the long-time mean square error when cg > 1/2, equals 1 + (cg − 1)²/(2cg − 1). -/
theorem error_prefactor_eq_one_plus_excess (cg : ℝ) (hcg : 0 < cg) (hne : 2 * cg - 1 ≠ 0) :
    cg ^ 2 / (2 * cg - 1) = 1 + (cg - 1) ^ 2 / (2 * cg - 1) := by
  grind

/-- For uncorrelated noise and positive W and ts, three steps of the recursion with gains 1/(1 + ts), 1/(2 + ts) and 1/(3 + ts) take the mean square error from W/ts to W/(3 + ts). -/
theorem shifted_clock_mean_square_error_after_three_steps (ts W : ℝ) (hts : 0 < ts) (hW : 0 < W) :
    (1 - 1 / (3 + ts)) ^ 2 * ((1 - 1 / (2 + ts)) ^ 2 * ((1 - 1 / (1 + ts)) ^ 2 * W / ts + (1 / (1 + ts)) ^ 2 * W) + (1 / (2 + ts)) ^ 2 * W) + (1 / (3 + ts)) ^ 2 * W = W / (3 + ts) := by
  field_simp
  ring

end SchedulesForLnFInFlat
